import Mathlib

/-!
# Coverage of the oxide by stray nuclei in selective chemical vapour deposition

Tungsten is deposited on silicon contacts surrounded by initially bare oxide. Stray nuclei appear independently at random at the constant rate Js per unit bare area and spread as discs at the constant radial speed Gs. After deposition time ts, the mean covered fraction of the oxide farther than Gs·ts from every contact is θ = 1 − exp(−X), the Kolmogorov–Johnson–Mehl–Avrami law, which is taken as given here. The extended coverage X = π·Js·Gs²·ts³/3 is the summed disc area per unit area, counting overlaps repeatedly and including nucleation attempts on covered oxide. The film on the contacts thickens at the same speed Gs, so it reaches the target thickness hs at time hs/Gs. For an allowed coverage ε, Ls = −ln(1 − ε) is the extended coverage at which θ = ε. Js, Gs, ts, hs and Ls are positive.
-/

open Real

namespace CoverageOfTheOxideByStray

/-- The derivative of the mean coverage 1 − exp(−X) with respect to the time ts is the product of the spreading speed Gs, the total circumference per unit area π·Js·Gs·ts² of the discs of all nucleation attempts, and the bare fraction exp(−X). -/
theorem time_derivative_of_mean_coverage (Js Gs ts : ℝ) (hJs : 0 < Js) (hGs : 0 < Gs) (hts : 0 < ts) :
    deriv (fun ts ↦ 1 - exp ((-π) * Js * Gs ^ 2 * ts ^ 3 / 3)) ts = Gs * π * Js * Gs * ts ^ 2 * exp ((-π) * Js * Gs ^ 2 * ts ^ 3 / 3) := by
  have hder : HasDerivAt (fun ts ↦ 1 - exp ((-π) * Js * Gs ^ 2 * ts ^ 3 / 3)) _ ts :=
    ((((hasDerivAt_id' _).fun_pow 3).const_mul ((-π) * Js * Gs ^ 2)).div_const 3).exp.const_sub 1
  rw [hder.deriv]
  ring

/-- At the nucleation rate 3·Ls·Gs/(π·hs³), the extended coverage equals the limit Ls at the time hs/Gs, when the film reaches the target thickness hs. -/
theorem extended_coverage_reaches_limit_at_target_thickness (Gs hs Ls : ℝ) (hGs : 0 < Gs) (hhs : 0 < hs) (hLs : 0 < Ls) :
    π * (3 * Ls * Gs / (π * hs ^ 3)) * Gs ^ 2 * (hs / Gs) ^ 3 / 3 = Ls := by
  field_simp

end CoverageOfTheOxideByStray
